import Mathlib

/-!
# Contact density and tension at a hard spherical cavity in a fluid

A hard spherical cavity of exclusion radius r sits in a classical fluid at pressure p0; β = 1/kT. Its work of formation W = 4πr³p0/3 + 4πr²γ defines the tension γ. The contact density ρ is taken to obey kTρ = p0 + 2γ/r + dγ/dr.

A model of water assumes γ = g0(1 − 2·l0/r), with planar tension g0 and curvature-correction length l0. For a prescribed contact density, Π = kTρ − p0 and qq = √(1 − 2Π·l0/g0). Moving the dividing surface inward by aa gives it radius x = r − aa.

For a gas of activity zt, with Mayer function f(s) of range below 2r, m3 = ∫₀^∞ s³f(s)ds and m5 = ∫₀^∞ s⁵f(s)ds. To second order in zt, the surface part of βW is taken as 2π²zt²(r²·m3 − m5/12).

The theorems assume their variables positive.
-/

open Real

namespace ContactDensityAndTensionAtA

/-- The model tension g0(1 − 2·l0/r) has derivative 2·g0·l0/r² with respect to the cavity radius r. -/
theorem model_tension_derivative (r g0 l0 : ℝ) (hr : 0 < r) (hg0 : 0 < g0) (hl0 : 0 < l0) :
    deriv (fun r ↦ g0 * (1 - 2 * l0 / r)) r = 2 * g0 * l0 / r ^ 2 := by
  have hder : HasDerivAt (fun r ↦ g0 * (1 - 2 * l0 / r)) _ r :=
    (((hasDerivAt_const _ (2 * l0)).fun_div (hasDerivAt_id' _) (by positivity)).const_sub 1).const_mul g0
  rw [hder.deriv]
  ring

/-- The model's expression for kT times the contact density, p0 + (2·g0/r)(1 − l0/r), has derivative −(2·g0/r²)(1 − 2·l0/r) with respect to r. -/
theorem model_contact_stress_derivative (r g0 l0 p0 : ℝ) (hr : 0 < r) (hg0 : 0 < g0) (hl0 : 0 < l0) (hp0 : 0 < p0) :
    deriv (fun r ↦ p0 + 2 * g0 / r * (1 - l0 / r)) r = (-2) * g0 / r ^ 2 * (1 - 2 * l0 / r) := by
  have hder : HasDerivAt (fun r ↦ p0 + 2 * g0 / r * (1 - l0 / r)) _ r :=
    (((hasDerivAt_const _ (2 * g0)).fun_div (hasDerivAt_id' _) (by positivity)).fun_mul (((hasDerivAt_const _ l0).fun_div (hasDerivAt_id' _) (by positivity)).const_sub 1)).const_add p0
  rw [hder.deriv]
  ring

/-- For qq² ≠ 1, the expression 2·l0(1 − qq)/(1 − qq²), which is the lower root for the radius at a prescribed contact density, equals 2·l0/(1 + qq). -/
theorem lower_root_radius_simplified (l0 qq : ℝ) (hl0 : 0 < l0) (hqq : 0 < qq) (hne : 1 - qq ^ 2 ≠ 0) :
    2 * l0 * (1 - qq) / (1 - qq ^ 2) = 2 * l0 / (1 + qq) := by
  field_simp
  ring

/-- The model's work for exclusion radius x + aa, less the volume work 4πx³p0/3 and divided by the area 4πx², equals g0 + p0·aa + c₁/x + c₂/x². Here c₁ = 2·g0(aa − l0) + p0·aa² and c₂ = g0·aa(aa − 2·l0) + p0·aa³/3. -/
theorem tension_on_shifted_dividing_surface (x g0 l0 p0 aa : ℝ) (hx : 0 < x) (hg0 : 0 < g0) (hl0 : 0 < l0) (hp0 : 0 < p0)
    (haa : 0 < aa) :
    (4 * π * (x + aa) ^ 3 * p0 / 3 + 4 * π * (x + aa) ^ 2 * g0 * (1 - 2 * l0 / (x + aa)) - 4 * π * x ^ 3 * p0 / 3) / (4 * π * x ^ 2) = g0 + p0 * aa + (2 * g0 * (aa - l0) + p0 * aa ^ 2) / x + (g0 * aa * (aa - 2 * l0) + p0 * aa ^ 3 / 3) / x ^ 2 := by
  field_simp
  ring

/-- The second-order surface part of βW for the gas, divided by the area 4πr², gives the tension in the form βγ = (π·zt²/2)(m3 − m5/(12r²)). -/
theorem gas_tension_from_surface_work (r zt m3 m5 : ℝ) (hr : 0 < r) (hzt : 0 < zt) (hm3 : 0 < m3) (hm5 : 0 < m5) :
    2 * π ^ 2 * zt ^ 2 * (r ^ 2 * m3 - m5 / 12) / (4 * π * r ^ 2) = π * zt ^ 2 / 2 * (m3 - m5 / (12 * r ^ 2)) := by
  field_simp
  ring

/-- The second-order expression for βγ of the gas has derivative π·zt²·m5/(12r³) with respect to r. -/
theorem gas_tension_derivative (r zt m3 m5 : ℝ) (hr : 0 < r) (hzt : 0 < zt) (hm3 : 0 < m3) (hm5 : 0 < m5) :
    deriv (fun r ↦ π * zt ^ 2 / 2 * (m3 - m5 / (12 * r ^ 2))) r = π * zt ^ 2 * m5 / (12 * r ^ 3) := by
  have hder : HasDerivAt (fun r ↦ π * zt ^ 2 / 2 * (m3 - m5 / (12 * r ^ 2))) _ r :=
    (((hasDerivAt_const _ m5).fun_div (((hasDerivAt_id' _).fun_pow 2).const_mul 12) (by positivity)).const_sub m3).const_mul (π * zt ^ 2 / 2)
  rw [hder.deriv]
  field_simp
  ring

/-- With the second-order expression for βγ of the gas, the two surface terms of the contact density, 2βγ/r and d(βγ)/dr, sum to π·zt²·m3/r. The terms in m5 cancel. -/
theorem gas_surface_terms_sum_independent_of_m5 (r zt m3 m5 : ℝ) (hr : 0 < r) (hzt : 0 < zt) (hm3 : 0 < m3) (hm5 : 0 < m5) :
    2 / r * π * zt ^ 2 / 2 * (m3 - m5 / (12 * r ^ 2)) + deriv (fun r ↦ π * zt ^ 2 / 2 * (m3 - m5 / (12 * r ^ 2))) r = π * zt ^ 2 * m3 / r := by
  have hder : HasDerivAt (fun r ↦ π * zt ^ 2 / 2 * (m3 - m5 / (12 * r ^ 2))) _ r :=
    (((hasDerivAt_const _ m5).fun_div (((hasDerivAt_id' _).fun_pow 2).const_mul 12) (by positivity)).const_sub m3).const_mul (π * zt ^ 2 / 2)
  rw [hder.deriv]
  field_simp
  ring

end ContactDensityAndTensionAtA
